import Mathlib

/-!
# Flicker noise after offset calibration of a DRAM sense amplifier: the frequency weight

Offset calibration of a DRAM sense amplifier stores the input error and subtracts it when a cell is read a time T later. The input noise has the one-sided power spectral density κ/f at frequency f, with a constant κ. Calibration and sensing both average it with a one-pole window of time constant τ, whose squared gain is 1/(1 + (2πfτ)²). The variance of the remaining error is 2κ times the integral of (1 − cos(rx)) / (x(1 + x²)) over x from 0 to ∞, with r = T/τ. Here x = 2πfτ is the dimensionless frequency, taken as positive in the theorems. They concern the factor 1/(x(1 + x²)) of this integrand and a term from its decomposition.
-/

open Real

namespace FlickerNoiseAfterOffsetCalibrationOf

/-- The frequency weight 1/(x(1 + x²)), which combines the 1/f spectrum with the squared gain of the window, equals 1/x minus x/(1 + x²). -/
theorem frequency_weight_partial_fractions (x : ℝ) (hx : 0 < x) :
    1 / (x * (1 + x ^ 2)) = 1 / x - x / (1 + x ^ 2) := by
  field_simp
  ring

/-- The term x/(1 + x²), which is subtracted from 1/x in the frequency weight, has the derivative (1 − x²)/(1 + x²)² with respect to the dimensionless frequency x. -/
theorem deriv_subtracted_term_of_frequency_weight (x : ℝ) (hx : 0 < x) :
    deriv (fun x ↦ x / (1 + x ^ 2)) x = (1 - x ^ 2) / (1 + x ^ 2) ^ 2 := by
  have hder : HasDerivAt (fun x ↦ x / (1 + x ^ 2)) _ x :=
    (hasDerivAt_id' _).fun_div (((hasDerivAt_id' _).fun_pow 2).const_add 1) (by positivity)
  rw [hder.deriv]
  ring

end FlickerNoiseAfterOffsetCalibrationOf
